import Mathlib

/-!
# Screening of a charged dislocation line by a two-dimensional hole gas

An infinite, uniformly charged dislocation line crosses a two-dimensional hole gas at right angles. The gas has zero thickness and one isotropic parabolic band, is at zero temperature, and screens statically and linearly (random-phase approximation). SI units are used, with one permittivity throughout space.

All symbols are positive: q is the in-plane wave number, gsy the spin times valley degeneracy, msy the hole mass, hb the reduced Planck constant, es the elementary charge, epsy the absolute permittivity, ls the number of elementary charges per unit length of line, and Ds the density of states per unit area, gsy·msy/(2π·hb²).

The polarizability is minus the ratio of induced density to total potential energy at wave number q, taken here up to twice the Fermi wave number. The Thomas–Fermi wave number is q_TF = es²·Ds/(2·epsy). The in-plane Fourier transform of a hole's bare potential energy is ls·es²/(epsy·q²).
-/

open Real

namespace ScreeningOfAChargedDislocationLine

/-- The product of the polarizability's prefactor gsy·msy/(π²·hb²), the factor 2π/q from its angular integral and the value q/4 of its radial integral equals the density of states gsy·msy/(2π·hb²), independent of q. -/
theorem polarizability_factors_multiply_to_density_of_states (q gsy msy hb : ℝ) (hq : 0 < q) (hgsy : 0 < gsy) (hmsy : 0 < msy) (hhb : 0 < hb) :
    gsy * msy / (π ^ 2 * hb ^ 2) * (2 * π / q) * (q / 4) = gsy * msy / (2 * π * hb ^ 2) := by
  field_simp
  ring

/-- The bare potential energy ls·es²/(epsy·q²) due to the line, divided by the screening factor 1 + q_TF/q, equals 2·ls/(Ds·q) divided by 1 + q/q_TF, where q_TF = es²·Ds/(2·epsy). -/
theorem screened_line_potential_in_thomas_fermi_form (q ls Ds es epsy : ℝ) (hq : 0 < q) (hls : 0 < ls) (hDs : 0 < Ds) (hes : 0 < es)
    (hepsy : 0 < epsy) :
    ls * es ^ 2 / (epsy * q ^ 2) / (1 + es ^ 2 * Ds / (2 * epsy * q)) = 2 * ls / (Ds * q) / (1 + q / (es ^ 2 * Ds / (2 * epsy))) := by
  field_simp
  ring

end ScreeningOfAChargedDislocationLine
